import Mathlib

/-!
# Junction depth during boron drive-in at fixed dose

A boron dose Q per unit area, initially an infinitely thin surface sheet, diffuses into a half-space of n-type silicon with uniform donor concentration NB. No boron crosses the surface, and the diffusivity D depends on time t alone. With the thermal budget tau = ∫ D dt, Fick's law gives the boron concentration Ns·exp(−x²/(4·tau)) at depth x, where Ns = Q/√(π·tau) is the surface concentration. The p-n junction lies where the boron concentration equals NB, and exists while Ns > NB. Its squared depth is then X2 = 4·tau·log(Q/(NB·√(π·tau))), with log the natural logarithm. In terms of rho = Ns/NB, X2 = (4·Q²/(π·NB²))·log(rho)/rho². The variable b is tau divided by the budget of greatest depth, Q²/(π·e·NB²), where e is Euler's number. For 0 < b ≤ e, X2 divided by its maximum equals b·(1 − log b).
-/

open Real

namespace JunctionDepthDuringBoronDriveIn

/-- For rho > 0, the factor log(rho)/rho² in the squared junction depth has the derivative (1 − 2·log rho)/rho³ with respect to the concentration ratio rho. -/
theorem deriv_squared_depth_factor_wrt_concentration_ratio (rho : ℝ) (hrho : 0 < rho) :
    deriv (fun rho ↦ log rho / rho ^ 2) rho = (1 - 2 * log rho) / rho ^ 3 := by
  have hder : HasDerivAt (fun rho ↦ log rho / rho ^ 2) _ rho :=
    ((hasDerivAt_id' _).log (by positivity)).fun_div ((hasDerivAt_id' _).fun_pow 2) (by positivity)
  rw [hder.deriv]
  field_simp
  ring

/-- For positive tau, Q and NB, the expression X2 = 4·tau·log(Q/(NB·√(π·tau))) for the squared junction depth has the derivative X2/tau − 2 with respect to the thermal budget tau, at fixed dose and donor concentration. -/
theorem deriv_squared_depth_wrt_thermal_budget (tau Q NB X2 : ℝ) (htau : 0 < tau) (hQ : 0 < Q) (hNB : 0 < NB)
    (eX2 : X2 = 4 * tau * log (Q / (NB * √(π * tau)))) :
    deriv (fun tau ↦ 4 * tau * log (Q / (NB * √(π * tau)))) tau = X2 / tau - 2 := by
  subst eX2
  have hder : HasDerivAt (fun tau ↦ 4 * tau * log (Q / (NB * √(π * tau)))) _ tau :=
    ((hasDerivAt_id' _).const_mul 4).fun_mul (((hasDerivAt_const _ Q).fun_div ((((hasDerivAt_id' _).const_mul π).sqrt (by positivity)).const_mul NB) (by positivity)).log (by positivity))
  rw [hder.deriv]
  field_simp
  rw [Real.sq_sqrt (by positivity)]
  ring

/-- For b > 0, the expression b·(1 − log b) for the squared junction depth relative to its maximum has the derivative −log b with respect to the normalized thermal budget b. -/
theorem deriv_normalized_squared_depth_wrt_normalized_budget (b : ℝ) (hb : 0 < b) :
    deriv (fun b ↦ b * (1 - log b)) b = -log b := by
  have hder : HasDerivAt (fun b ↦ b * (1 - log b)) _ b :=
    (hasDerivAt_id' _).fun_mul (((hasDerivAt_id' _).log (by positivity)).const_sub 1)
  rw [hder.deriv]
  field_simp
  ring

end JunctionDepthDuringBoronDriveIn
